import Mathlib

/-!
# The weight of the partial-wave increments of the F12 intermediate V

Consider a two-electron S pair function Φ depending only on the radii r₁ and r₂. With correlation factor r₁₂, partial wave l contributes V_l = ⟨Φ|r₁₂ Π_l (1/r₁₂)|Φ⟩ to the double-projector term of the F12 intermediate V, where Π_l projects on angular momentum l. This increment is the average over u = ln(r₂/r₁) of the kernel k_l = κ_{l+1} − κ_l, with κ_l = exp(−2l|u|)/(4l² − 1). For l ≥ 1, the integral of κ_l over all u is 2/[2l(4l² − 1)]. These facts are premises; the theorems prove algebraic identities for the integral of k_l, its total weight.

In the theorems, l is the angular momentum, treated as a positive real number, nl is l(l + 1), and ml is the coefficient −3/[nl(4nl − 3)]. All denominators are assumed nonzero.
-/

open Real

namespace TheWeightOfThePartialWave

/-- The difference 2/[(2l + 2)(4(l + 1)² − 1)] − 2/[2l(4l² − 1)], between the expressions for the integrals of κ_{l+1} and κ_l, equals ml = −3/[nl(4nl − 3)]. -/
theorem kernel_weight_closed_form (l nl ml : ℝ) (hl : 0 < l) (hne : nl * (4 * nl - 3) ≠ 0)
    (hne1 : (2 * l + 2) * (4 * (l + 1) ^ 2 - 1) ≠ 0) (hne2 : 2 * l * (4 * l ^ 2 - 1) ≠ 0)
    (enl : nl = l * (l + 1)) (eml : ml = (-3) / (nl * (4 * nl - 3))) :
    2 / ((2 * l + 2) * (4 * (l + 1) ^ 2 - 1)) - 2 / (2 * l * (4 * l ^ 2 - 1)) = ml := by
  subst eml enl
  grind

/-- In terms of λ = l + 1/2, the coefficient ml equals −3/[4(λ² − 1)(λ² − 1/4)]. -/
theorem kernel_weight_in_shifted_angular_momentum (l nl ml : ℝ) (hl : 0 < l) (hne : nl * (4 * nl - 3) ≠ 0)
    (hne1 : 4 * ((l + 1 / 2) ^ 2 - 1) * ((l + 1 / 2) ^ 2 - 1 / 4) ≠ 0)
    (enl : nl = l * (l + 1)) (eml : ml = (-3) / (nl * (4 * nl - 3))) :
    ml = (-3) / (4 * ((l + 1 / 2) ^ 2 - 1) * ((l + 1 / 2) ^ 2 - 1 / 4)) := by
  subst eml enl
  ring

end TheWeightOfThePartialWave
